import Mathlib

/-!
# Grain growth toward a pinned radius in a film with oxide particles

Columnar grains in a copper film coarsen at constant temperature with a self-similar pattern. All boundaries have the same constant energy per area b and mobility M, and oxide particles resist their motion with a constant pinning pressure P. The characteristic in-plane grain radius is y. The boundary area per film volume is k/y, where k is a dimensionless shape constant, so the boundary energy per film volume is k·b/y.

With the boundary speed taken as dy/dt, an energy balance gives dy/dt = M(b/y − P) below the pinned radius Rₘ = b/P. In terms of the reduced radius x = y/Rₘ and the reduced time τ = M·b·t/Rₘ², this growth law reads dx/dτ = (1 − x)/x for 0 < x < 1. The derivatives in the theorems are taken with respect to y and x, and log is the natural logarithm.
-/

open Real

namespace GrainGrowthTowardAPinnedRadius

/-- For positive y, k and b, minus the derivative of the boundary energy per volume k·b/y with respect to the grain radius y, divided by the boundary area per volume k/y, equals b/y, the mean driving pressure. -/
theorem energy_release_per_boundary_area_eq_driving_pressure (y k b : ℝ) (hy : 0 < y) (hk : 0 < k) (hb : 0 < b) :
    (-deriv (fun y ↦ k * b / y) y) / (k / y) = b / y := by
  have hder : HasDerivAt (fun y ↦ k * b / y) _ y :=
    (hasDerivAt_const _ (k * b)).fun_div (hasDerivAt_id' _) (by positivity)
  rw [hder.deriv]
  field_simp
  ring

/-- For positive x ≠ 1, the derivative of −x − log(1 − x) with respect to the reduced radius x is x/(1 − x), which for x < 1 is the reciprocal of the reduced growth rate. -/
theorem antiderivative_of_reciprocal_reduced_growth_rate (x : ℝ) (hx : 0 < x) (hne : 1 - x ≠ 0) :
    deriv (fun x ↦ (-x) - log (1 - x)) x = x / (1 - x) := by
  have hder : HasDerivAt (fun x ↦ (-x) - log (1 - x)) _ x :=
    (hasDerivAt_id' _).fun_neg.fun_sub (((hasDerivAt_id' _).const_sub 1).log hne)
  rw [hder.deriv]
  field_simp
  ring

end GrainGrowthTowardAPinnedRadius
